import Mathlib

/-!
# Landau–Placzek ratio: thermodynamic identities, a three-mode model and the van der Waals fluid

A fluid's density fluctuations scatter light into a central Rayleigh line and two Brillouin lines. Ts is temperature, rs mass density, als thermal expansion coefficient, cps isobaric specific heat, chs adiabatic compressibility. ds, dp, dT, dv are small changes of specific entropy, pressure, temperature and specific volume; drho is δρ/ρ. Their linear thermodynamic relations are assumed.

In an inviscid, heat-conducting linear model with wavenumber k, sound speed c and conductivity λ, gam and G denote γ = cp/cv, b² = γ−1, and epw = λk/(rs·cps·c). The Laplace variable z and central half-width w are in units of ck.

For a van der Waals fluid, r and Tr are reduced density and temperature, th = Tr−1, fc is the isochoric heat capacity per molecule over k_B, and dpT is the isothermal r-derivative of the reduced pressure 8·Tr·r/(3−r) − 3r² at r = 1.
-/

open Real

namespace LandauPlaczekRatioThermodynamicIdentitiesA

/-- For an isothermal change, with ds = −als·dp/rs, the relative density change per unit pressure exceeds the adiabatic compressibility chs by Ts·als²/(rs·cps). -/
theorem isothermal_minus_adiabatic_compressibility (Ts als cps chs rs dp : ℝ) (hTs : 0 < Ts) (hals : 0 < als) (hcps : 0 < cps)
    (hchs : 0 < chs) (hrs : 0 < rs) (hdp : 0 < dp) :
    (chs * dp - Ts * als / cps * ((-als) * dp / rs)) / dp - chs = Ts * als ^ 2 / (rs * cps) := by
  field_simp
  ring

/-- For a change at constant density, with dp = Ts·als·ds/(cps·chs), the quotient cps·dT/(Ts·ds), which is the heat capacity ratio cp/cv, equals 1 + Ts·als²/(rs·cps·chs). -/
theorem heat_capacity_ratio_from_isochoric_change (Ts als cps chs rs ds : ℝ) (hTs : 0 < Ts) (hals : 0 < als) (hcps : 0 < cps)
    (hchs : 0 < chs) (hrs : 0 < rs) (hds : 0 < ds) :
    cps * (Ts / cps * (ds + als / rs * (Ts * als * ds / (cps * chs)))) / (Ts * ds) = 1 + Ts * als ^ 2 / (rs * cps * chs) := by
  field_simp

/-- With the linear relations for dT, drho and dv inserted, the quadratic form dT·ds − dp·dv of Einstein's fluctuation formula equals (Ts/cps)·ds² + (chs/rs)·dp², with no cross term. This is stated for positive ds and dp. -/
theorem fluctuation_form_diagonal_in_entropy_and_pressure (Ts als cps chs rs ds dp dT drho dv : ℝ) (hTs : 0 < Ts) (hals : 0 < als) (hcps : 0 < cps)
    (hchs : 0 < chs) (hrs : 0 < rs) (hds : 0 < ds) (hdp : 0 < dp)
    (edT : dT = Ts / cps * (ds + als / rs * dp))
    (edrho : drho = chs * dp - Ts * als / cps * ds) (edv : dv = (-drho) / rs) :
    dT * ds - dp * dv = Ts / cps * ds ^ 2 + chs / rs * dp ^ 2 := by
  subst edv edrho edT
  ring

/-- If epw = w(1 + w²)/(1 + γw²), the model's characteristic polynomial z³ + γ·epw·z² + z + epw equals, for z > 0, the product of the central-line factor z + w and the quadratic factor z² + ((γ − 1)wz + 1 + w²)/(1 + γw²). -/
theorem characteristic_cubic_factorization (b z w gam epw : ℝ) (hb : 0 < b) (hz : 0 < z) (hw : 0 < w) (egam : gam = 1 + b ^ 2)
    (eepw : epw = w * (1 + w ^ 2) / (1 + gam * w ^ 2)) :
    z ^ 3 + (1 + b ^ 2) * epw * z ^ 2 + z + epw = (z + w) * (z ^ 2 + ((gam - 1) * w * z + 1 + w ^ 2) / (1 + gam * w ^ 2)) := by
  subst eepw egam
  field_simp
  ring

/-- At zero central half-width, w = 0, the quadratic factor of the characteristic polynomial reduces to z² + 1. -/
theorem quadratic_factor_without_damping (b z : ℝ) (hb : 0 < b) (hz : 0 < z) (hne : 1 + (1 + b ^ 2) * 0 ^ 2 ≠ 0) :
    z ^ 2 + ((1 + b ^ 2 - 1) * 0 * z + 1 + 0 ^ 2) / (1 + (1 + b ^ 2) * 0 ^ 2) = z ^ 2 + 1 := by
  ring

/-- The expression 1 − γ(γ − 3)w² + γ²w⁴, the denominator of the Rayleigh-to-Brillouin intensity ratio with heat conduction, equals 1 − (γ − 1)²w² + (γ + 1)w² + γ²w⁴. -/
theorem intensity_ratio_denominator_rearranged (w G : ℝ) (hw : 0 < w) (hG : 0 < G) :
    1 - G * (G - 3) * w ^ 2 + G ^ 2 * w ^ 4 = 1 - (G - 1) ^ 2 * w ^ 2 + (G + 1) * w ^ 2 + G ^ 2 * w ^ 4 := by
  ring

/-- The r-derivative of fc·log Tr + log(3 − r) − log r, the van der Waals entropy per molecule over k_B up to a constant, equals −3/(8r²) times the Tr-derivative of the reduced pressure at fixed r. This is a Maxwell relation in reduced variables. -/
theorem van_der_waals_entropy_maxwell_relation (fc r Tr : ℝ) (hfc : 0 < fc) (hr : 0 < r) (hTr : 0 < Tr) (hne : 3 - r ≠ 0) :
    deriv (fun r ↦ fc * log Tr + log (3 - r) - log r) r = (-(3 / 8)) * deriv (fun Tr ↦ 8 * Tr * r / (3 - r) - 3 * r ^ 2) Tr / r ^ 2 := by
  have hder1 : HasDerivAt (fun r ↦ fc * log Tr + log (3 - r) - log r) _ r :=
    ((((hasDerivAt_id' _).const_sub 3).log hne).const_add (fc * log Tr)).fun_sub ((hasDerivAt_id' _).log (by positivity))
  have hder2 : HasDerivAt (fun Tr ↦ 8 * Tr * r / (3 - r) - 3 * r ^ 2) _ Tr :=
    ((((hasDerivAt_id' _).const_mul 8).mul_const r).div_const (3 - r)).sub_const (3 * r ^ 2)
  rw [hder1.deriv, hder2.deriv]
  field_simp
  ring

/-- At the critical density r = 1 and reduced temperature 1 + th above the critical point, the isothermal derivative of the reduced van der Waals pressure with respect to reduced density equals 6·th. -/
theorem van_der_waals_isotherm_slope_at_critical_density (th dpT : ℝ) (hth : 0 < th)
    (edpT : dpT = deriv (fun r ↦ 8 * (1 + th) * r / (3 - r) - 3 * r ^ 2) 1) :
    dpT = 6 * th := by
  subst edpT
  have hder : HasDerivAt (fun r ↦ 8 * (1 + th) * r / (3 - r) - 3 * r ^ 2) _ 1 :=
    (((hasDerivAt_id' _).const_mul (8 * (1 + th))).fun_div ((hasDerivAt_id' _).const_sub 3) (by positivity)).fun_sub (((hasDerivAt_id' _).fun_pow 2).const_mul 3)
  rw [hder.deriv]
  ring

end LandauPlaczekRatioThermodynamicIdentitiesA
